import Mathlib

/-!
# Doherty amplifier efficiency and the error of using power in place of voltage

An ideal Doherty amplifier has two class B current sources (zero knee voltage, harmonics shorted) on supply voltage Vs. The main transistor feeds load resistance Rs through a lossless quarter-wave line; the peaking transistor feeds it directly. x is the load voltage amplitude divided by Vs, and b (0 < b < 1) is its value at the transition, where peaking starts. The fundamental current amplitudes are b·x·Vs/Rs (main) and, above the transition, (x − b)·Vs/Rs (peaking, holding the main voltage amplitude at Vs). Supply power is (2/π)·Vs times their sum; full output power is Vs²/(2·Rs). Drain efficiency is (π/4)·x/b below the transition and (π/4)·x²/((1 + b)·x − b) above. The mistaken efficiency formula puts normalized output power x² in place of x and its transition value q = b² in place of b.
-/

open Real

namespace DohertyAmplifierEfficiencyAndTheError

/-- Below the transition, where only the main current b·x·Vs/Rs flows, the supply power divided by the full output power equals (4/π)·b·x. -/
theorem normalized_supply_power_below_transition (x b Vs Rs : ℝ) (hx : 0 < x) (hb : 0 < b) (hVs : 0 < Vs) (hRs : 0 < Rs) :
    2 / π * Vs * (b * x * Vs / Rs) / (Vs ^ 2 / (2 * Rs)) = 4 / π * b * x := by
  field_simp
  ring

/-- Above the transition, where both main and peaking currents flow, the supply power divided by the full output power equals (4/π)·((1 + b)·x − b). -/
theorem normalized_supply_power_above_transition (x b Vs Rs : ℝ) (hx : 0 < x) (hb : 0 < b) (hVs : 0 < Vs) (hRs : 0 < Rs) :
    2 / π * Vs * (b * x * Vs / Rs + (x - b) * Vs / Rs) / (Vs ^ 2 / (2 * Rs)) = 4 / π * ((1 + b) * x - b) := by
  field_simp
  ring

/-- At the transition x = b, the efficiency formula for the upper range equals π/4. -/
theorem efficiency_at_transition (b : ℝ) (hb : 0 < b) (hne : (1 + b) * b - b ≠ 0) :
    π / 4 * b ^ 2 / ((1 + b) * b - b) = π / 4 := by
  grind

/-- At full output, x = 1, the efficiency equals π/4. -/
theorem efficiency_at_full_output (b : ℝ) (hb : 0 < b) (hne : (1 + b) * 1 - b ≠ 0) :
    π / 4 * 1 ^ 2 / ((1 + b) * 1 - b) = π / 4 := by
  ring

/-- The derivative with respect to x of the efficiency above the transition is (π/4)·x·((1 + b)·x − 2b)/((1 + b)·x − b)², where the denominator is nonzero. -/
theorem efficiency_derivative_above_transition (x b : ℝ) (hx : 0 < x) (hb : 0 < b) (hne : (1 + b) * x - b ≠ 0)
    (hne1 : ((1 + b) * x - b) ^ 2 ≠ 0) :
    deriv (fun x ↦ π / 4 * x ^ 2 / ((1 + b) * x - b)) x = π / 4 * x * ((1 + b) * x - 2 * b) / ((1 + b) * x - b) ^ 2 := by
  have hder : HasDerivAt (fun x ↦ π / 4 * x ^ 2 / ((1 + b) * x - b)) _ x :=
    (((hasDerivAt_id' _).fun_pow 2).const_mul (π / 4)).fun_div (((hasDerivAt_id' _).const_mul (1 + b)).sub_const b) hne
  rw [hder.deriv]
  ring

/-- At the normalized load voltage x = 2b/(1 + b), the efficiency formula for the upper range equals π·b/(1 + b)². -/
theorem efficiency_value_at_dip_voltage (b : ℝ) (hb : 0 < b) (hne : (1 + b) * (2 * b / (1 + b)) - b ≠ 0) :
    π / 4 * (2 * b / (1 + b)) ^ 2 / ((1 + b) * (2 * b / (1 + b)) - b) = π * b / (1 + b) ^ 2 := by
  field_simp
  ring

/-- At the transition, where the normalized output power is q, the mistaken formula for the upper range also gives π/4. -/
theorem mistaken_efficiency_at_transition (q : ℝ) (hq : 0 < q) (hne : (1 + q) * q - q ≠ 0) :
    π / 4 * q ^ 2 / ((1 + q) * q - q) = π / 4 := by
  grind

/-- At full output, where the normalized output power is 1, the mistaken formula also gives π/4. -/
theorem mistaken_efficiency_at_full_output (q : ℝ) (hq : 0 < q) (hne : (1 + q) * 1 - q ≠ 0) :
    π / 4 * 1 ^ 2 / ((1 + q) * 1 - q) = π / 4 := by
  ring

/-- Below the transition, the mistaken efficiency (π/4)·x²/b² divided by the correct efficiency at the same output equals x/b. -/
theorem mistaken_to_correct_efficiency_ratio_below_transition (x b : ℝ) (hx : 0 < x) (hb : 0 < b) :
    π / 4 * x ^ 2 / b ^ 2 / (π / 4 * x / b) = x / b := by
  field_simp

/-- Above the transition, one minus the ratio of the mistaken to the correct efficiency at the same output equals (1 − x)·(x − b)·((1 + b)·x + b)/((1 + b²)·x² − b²), provided the denominators are nonzero. -/
theorem relative_efficiency_error_above_transition (x b : ℝ) (hx : 0 < x) (hb : 0 < b) (hne : π / 4 * x ^ 2 / ((1 + b) * x - b) ≠ 0)
    (hne1 : (1 + b ^ 2) * x ^ 2 - b ^ 2 ≠ 0) (hne2 : (1 + b) * x - b ≠ 0) :
    1 - π / 4 * x ^ 4 / ((1 + b ^ 2) * x ^ 2 - b ^ 2) / (π / 4 * x ^ 2 / ((1 + b) * x - b)) = (1 - x) * (x - b) * ((1 + b) * x + b) / ((1 + b ^ 2) * x ^ 2 - b ^ 2) := by
  grind

/-- At the transition x = b, the denominator (1 + b²)·x² − b² of the relative efficiency error equals b⁴. -/
theorem relative_error_denominator_at_transition (b : ℝ) (hb : 0 < b) :
    (1 + b ^ 2) * b ^ 2 - b ^ 2 = b ^ 4 := by
  ring

end DohertyAmplifierEfficiencyAndTheError
